import Mathlib

/-!
# Elastic strain and energy of a coherent layer

In an unmixing solid solution, a composition wave varies along one direction, and neighbouring layers stay coherent. The solid is linearly elastic and isotropic, with Young's modulus Em > 0 and Poisson's ratio nu > 0, where nu ≠ 1/2 and nu ≠ 1. The symbol la is the first Lamé coefficient, Em·nu/((1 + nu)(1 − 2·nu)), and sh is the shear modulus, Em/(2(1 + nu)). A layer that would expand if it were free is held back by coherency: its elastic strain is −p in each of the two lateral directions, with p > 0. Its elastic strain in the normal direction, along the wave, is q0 = 2·nu·p/(1 − nu).
-/

open Real

namespace ElasticStrainAndEnergyOfA

/-- For lateral strains −p and normal strain q0, the two contributions to the normal stress in Hooke's law, la·(q0 − 2p) and 2·sh·q0, cancel. The layer is therefore free of stress in the normal direction. -/
theorem normal_stress_contributions_cancel (Em p nu la q0 sh : ℝ) (hEm : 0 < Em) (hp : 0 < p) (hnu : 0 < nu)
    (hne : (1 + nu) * (1 - 2 * nu) ≠ 0) (hne1 : 1 - nu ≠ 0)
    (ela : la = Em * nu / ((1 + nu) * (1 - 2 * nu))) (eq0 : q0 = 2 * nu * p / (1 - nu))
    (esh : sh = Em / (2 * (1 + nu))) :
    la * (2 * p - q0) = 2 * sh * q0 := by
  subst esh eq0 ela
  grind

/-- The elastic energy density of the layer with lateral strains −p and normal strain q0 equals Em/(1 − nu) times the square of p. -/
theorem elastic_energy_density_eq_biaxial_modulus_mul_sq (Em p nu la q0 sh : ℝ) (hEm : 0 < Em) (hp : 0 < p) (hnu : 0 < nu)
    (hne : (1 + nu) * (1 - 2 * nu) ≠ 0) (hne1 : 1 - nu ≠ 0)
    (ela : la = Em * nu / ((1 + nu) * (1 - 2 * nu))) (eq0 : q0 = 2 * nu * p / (1 - nu))
    (esh : sh = Em / (2 * (1 + nu))) :
    la / 2 * (q0 - 2 * p) ^ 2 + sh * (2 * p ^ 2 + q0 ^ 2) = Em / (1 - nu) * p ^ 2 := by
  subst esh eq0 ela
  grind

end ElasticStrainAndEnergyOfA
